import Mathlib

/-!
# Work-function dependence of the negative-ion yield at a hot surface

Atoms such as bromine strike a hot, uniformly conducting surface such as LaB₆, without applied field or space charge. They leave in charge states of equal mass and one level each, in the proportions of a gas in equilibrium with the surface. The yield is the negative-ion flux divided by the sum of the neutral and negative-ion fluxes.

Here w is the work function, x the electron affinity, y the ionisation energy, t the thermal energy kT, and p and q the statistical weights of the neutral atom and the negative ion. All are positive.

Forming a negative ion costs w − x, giving the Saha–Langmuir yield β = 1/(1 + (p/q)·exp((w − x)/t)). Wrongly using y − w, the cost of forming a positive ion, gives β_wrong = 1/(1 + (p/q)·exp((y − w)/t)). Derivatives are taken with respect to w, with everything else fixed.
-/

open Real

namespace WorkFunctionDependenceOfTheNegative

/-- The derivative of the wrong yield formula β_wrong with respect to the work function w equals +β_wrong(1 − β_wrong)/t. -/
theorem wrong_yield_deriv_work_function (w y t p q : ℝ) (hw : 0 < w) (hy : 0 < y) (ht : 0 < t) (hp : 0 < p) (hq : 0 < q) :
    deriv (fun w ↦ 1 / (1 + p / q * exp ((y - w) / t))) w = 1 / (1 + p / q * exp ((y - w) / t)) * (1 - 1 / (1 + p / q * exp ((y - w) / t))) / t := by
  have hder : HasDerivAt (fun w ↦ 1 / (1 + p / q * exp ((y - w) / t))) _ w :=
    (hasDerivAt_const _ 1).fun_div (((((hasDerivAt_id' _).const_sub y).div_const t).exp.const_mul (p / q)).const_add 1) (by positivity)
  rw [hder.deriv]
  field_simp
  ring

/-- The derivative of the Saha–Langmuir negative-ion yield β with respect to the work function w equals −β(1 − β)/t. -/
theorem saha_langmuir_yield_deriv_work_function (w x t p q : ℝ) (hw : 0 < w) (hx : 0 < x) (ht : 0 < t) (hp : 0 < p) (hq : 0 < q) :
    deriv (fun w ↦ 1 / (1 + p / q * exp ((w - x) / t))) w = (-(1 / (1 + p / q * exp ((w - x) / t)))) * (1 - 1 / (1 + p / q * exp ((w - x) / t))) / t := by
  have hder : HasDerivAt (fun w ↦ 1 / (1 + p / q * exp ((w - x) / t))) _ w :=
    (hasDerivAt_const _ 1).fun_div (((((hasDerivAt_id' _).sub_const x).div_const t).exp.const_mul (p / q)).const_add 1) (by positivity)
  rw [hder.deriv]
  field_simp
  ring

end WorkFunctionDependenceOfTheNegative
